import Mathlib

/-!
# The τ-derivative of a blended energy density and the slope of the SCAN switching function

SCAN blends two energy densities as g = g₁ + f(α)(g₀ − g₁), with α = (τ − τ_W)/τ_u. Here τ is the kinetic energy density, and τ_W and τ_u are its von Weizsäcker and uniform-gas values, fixed when τ varies. For α > 1 the switching function is f(α) = −d·exp(c₂/(1 − α)), with d, c₂ > 0.

The first theorem uses example functions rather than SCAN's: f(α) = exp(−α), g₁ = α² and constant g₀. There t is τ, y is τ_W, u is τ_u and s is g₀. In the second, u is the distance α − 1 > 0, c is c₂ and s is d. In both, the bound variable a is α. In the third, t is c₂/(α − 1).
-/

open Real

namespace TheDerivativeOfABlendedEnergy

/-- For the example f(α) = exp(−α), g₁ = α² and constant g₀, the τ-derivative of the blended energy density is (1 − f)·2α/τ_u − (g₀ − g₁)·(−f′)/τ_u, where f′ = df/dα. -/
theorem tau_derivative_of_example_blended_energy_density (u t s y : ℝ) (hu : 0 < u) (ht : 0 < t) (hs : 0 < s) (hy : 0 < y) :
    deriv (fun t ↦ ((t - y) / u) ^ 2 + exp (-((t - y) / u)) * (s - ((t - y) / u) ^ 2)) t = (1 - exp (-((t - y) / u))) * 2 * ((t - y) / u) / u - (s - ((t - y) / u) ^ 2) * (-deriv (fun a ↦ exp (-a)) ((t - y) / u)) / u := by
  have hder1 : HasDerivAt (fun t ↦ ((t - y) / u) ^ 2 + exp (-((t - y) / u)) * (s - ((t - y) / u) ^ 2)) _ t :=
    ((((hasDerivAt_id' _).sub_const y).div_const u).fun_pow 2).fun_add ((((hasDerivAt_id' _).sub_const y).div_const u).fun_neg.exp.fun_mul (((((hasDerivAt_id' _).sub_const y).div_const u).fun_pow 2).const_sub s))
  have hder2 : HasDerivAt (fun a ↦ exp (-a)) _ ((t - y) / u) :=
    (hasDerivAt_id' _).fun_neg.exp
  rw [hder1.deriv, hder2.deriv]
  ring

/-- At α = 1 + u with u > 0, the negative slope of the SCAN switching function is −df/dα = (d/c₂)·(c₂/u)²·exp(−c₂/u). -/
theorem neg_slope_of_switching_function_above_one (u c s : ℝ) (hu : 0 < u) (hc : 0 < c) (hs : 0 < s) (hne : 1 - (1 + u) ≠ 0) :
    -deriv (fun a ↦ (-s) * exp (c / (1 - a))) (1 + u) = s / c * (c / u) ^ 2 * exp ((-c) / u) := by
  have hder : HasDerivAt (fun a ↦ (-s) * exp (c / (1 - a))) _ (1 + u) :=
    ((hasDerivAt_const _ c).fun_div ((hasDerivAt_id' _).const_sub 1) (by positivity)).exp.const_mul (-s)
  rw [hder.deriv]
  field_simp
  ring

/-- For t > 0, the factor t²·exp(−t) in the slope of the switching function has the t-derivative t(2 − t)·exp(−t). -/
theorem derivative_of_slope_profile (t : ℝ) (ht : 0 < t) :
    deriv (fun t ↦ t ^ 2 * exp (-t)) t = t * (2 - t) * exp (-t) := by
  have hder : HasDerivAt (fun t ↦ t ^ 2 * exp (-t)) _ t :=
    ((hasDerivAt_id' _).fun_pow 2).fun_mul (hasDerivAt_id' _).fun_neg.exp
  rw [hder.deriv]
  ring

end TheDerivativeOfABlendedEnergy
